import Mathlib

/-!
# Algebraic steps toward the relativistic nuclear size shift of a one-electron ion

An electron obeys the radial Dirac equations dG/dr = −κG/r + (E+1−V)F and dF/dr = κF/r − (E−1−V)G, with ħ=m=c=1 and rest energy included in E; κ (kap) is −1 for s₁/₂, +1 for p₁/₂. With aa = Zα, a point nucleus has V = −aa/r. A uniformly charged sphere of radius Rs has V = −(aa/Rs)(3−x²)/2 inside, where x = r/Rs, and level energy En.

For the point nucleus, nn is the principal quantum number, gs = √(1−aa²), Ns = √((nn−1)²+2(nn−1)gs+1), and Es = (nn−1+gs)/Ns is the energy; near the origin, G²+F² ≃ D·r^(2gs) for normalised states.

Ga, Fa, Ea, Va denote G, F, E, V for the point nucleus; Gb, Fb, Eb, Vb those for the sphere. For s states as Rs → 0, the surface ratio F/G tends to −tt, and the leading level shift is Ksym·D·Rs^(2gs).
-/

open Real

namespace AlgebraicStepsTowardTheRelativisticNuclear

/-- For s₁/₂ states of the point nucleus, the bracket (1+Es)(Ns−nn+2)² + (1−Es)(Ns+nn)² that enters the radial density near the origin equals 4(Ns+1)(Es+gs)/(nn−1+2gs). -/
theorem s_state_origin_density_bracket (aa nn gs Ns Es : ℝ) (haa : 0 < aa) (hnn : 0 < nn) (hne : Ns ≠ 0)
    (hne1 : nn - 1 + 2 * gs ≠ 0) (egs : gs = √(1 - aa ^ 2))
    (eNs : Ns = √((nn - 1) ^ 2 + 2 * (nn - 1) * gs + 1)) (eEs : Es = (nn - 1 + gs) / Ns) :
    (1 + Es) * (Ns + 1 - nn + 1) ^ 2 + (1 - Es) * (Ns + 1 + nn - 1) ^ 2 = 4 * (Ns + 1) * (Es + gs) / (nn - 1 + 2 * gs) := by
  subst eEs eNs egs
  grind

/-- For p₁/₂ states of the point nucleus, the bracket (1+Es)(Ns−nn)² + (1−Es)(Ns+nn−2)² that enters the radial density near the origin equals 4(Ns−1)(Es−gs)/(nn−1+2gs). -/
theorem p_half_state_origin_density_bracket (aa nn gs Ns Es : ℝ) (haa : 0 < aa) (hnn : 0 < nn) (hne : Ns ≠ 0)
    (hne1 : nn - 1 + 2 * gs ≠ 0) (egs : gs = √(1 - aa ^ 2))
    (eNs : Ns = √((nn - 1) ^ 2 + 2 * (nn - 1) * gs + 1)) (eEs : Es = (nn - 1 + gs) / Ns) :
    (1 + Es) * (Ns - 1 - nn + 1) ^ 2 + (1 - Es) * (Ns - 1 + nn - 1) ^ 2 = 4 * (Ns - 1) * (Es - gs) / (nn - 1 + 2 * gs) := by
  subst eEs eNs egs
  grind

/-- The product-rule expression for the r-derivative of Ga·Fb − Fa·Gb, with each of the four derivatives replaced by the right side of its radial Dirac equation, equals (Vb − Va − (Eb − Ea))(Ga·Gb + Fa·Fb). -/
theorem wronskian_derivative_expression_simplifies (r Ga Fa Gb Fb Ea Eb Va Vb kap : ℝ) (hr : 0 < r) :
    ((-kap) * Ga / r + (Ea + 1 - Va) * Fa) * Fb + Ga * (kap * Fb / r - (Eb - 1 - Vb) * Gb) - (kap * Fa / r - (Ea - 1 - Va) * Ga) * Gb - Fa * ((-kap) * Gb / r + (Eb + 1 - Vb) * Fb) = (Vb - Va - (Eb - Ea)) * (Ga * Gb + Fa * Fb) := by
  ring

/-- Let t± = (−1±gs)/aa be the ratios F/G of the s-state Coulomb solutions that start as r^(±gs). The expression (2gs/aa)·((1+gs)/2)·(−tt−t₊)/(−tt−t₋) from matching at the nuclear surface equals Ksym = gs(1+gs)(1−gs−aa·tt)/[aa(1+gs−aa·tt)]. -/
theorem s_state_shift_coefficient_closed_form (aa tt gs Ksym : ℝ) (haa : 0 < aa) (htt : 0 < tt) (hne : aa * (1 + gs - aa * tt) ≠ 0)
    (hne1 : (-tt) - ((-1) - gs) / aa ≠ 0) (egs : gs = √(1 - aa ^ 2))
    (eKsym : Ksym = gs * (1 + gs) * (1 - gs - aa * tt) / (aa * (1 + gs - aa * tt))) :
    2 * gs / aa * ((1 + gs) / 2) * ((-tt) - ((-1) + gs) / aa) / ((-tt) - ((-1) - gs) / aa) = Ksym := by
  subst eKsym egs
  field_simp
  ring

end AlgebraicStepsTowardTheRelativisticNuclear
